import Mathlib

/-!
# Secular coefficients from power sums for three vibrational eigenvalues

A molecule of point masses vibrates in a harmonic potential with a positive definite force-constant matrix F. With Wilson's kinetic matrix G, the eigenvalues of GF are the positive numbers λ = (2πcν̃)², where c is the speed of light and ν̃ a harmonic wavenumber. Sum rules for isotopologues concern the secular coefficients σₖ, the sums of all products of k eigenvalues with distinct indices, and the power sums pₖ, the sums of the k-th powers of the eigenvalues. Newton's identities express the former through the latter.

Here ya, yb and yc are three positive real numbers, standing for the eigenvalues in the case of three vibrational modes. Thus p₁ = ya + yb + yc, p₂ = ya² + yb² + yc² and p₃ = ya³ + yb³ + yc³.
-/

open Real

namespace SecularCoefficientsFromPowerSumsFor

/-- For three positive eigenvalues, (p₁² − p₂)/2 equals the sum of their pairwise products, the secular coefficient σ₂. -/
theorem second_secular_coefficient_from_power_sums_of_three_eigenvalues (ya yb yc : ℝ) (hya : 0 < ya) (hyb : 0 < yb) (hyc : 0 < yc) :
    ((ya + yb + yc) ^ 2 - (ya ^ 2 + yb ^ 2 + yc ^ 2)) / 2 = ya * yb + ya * yc + yb * yc := by
  ring

/-- For three positive eigenvalues, (p₁³ − 3p₁p₂ + 2p₃)/6 equals their product, the secular coefficient σ₃. -/
theorem third_secular_coefficient_from_power_sums_of_three_eigenvalues (ya yb yc : ℝ) (hya : 0 < ya) (hyb : 0 < yb) (hyc : 0 < yc) :
    ((ya + yb + yc) ^ 3 - 3 * (ya + yb + yc) * (ya ^ 2 + yb ^ 2 + yc ^ 2) + 2 * (ya ^ 3 + yb ^ 3 + yc ^ 3)) / 6 = ya * yb * yc := by
  ring

end SecularCoefficientsFromPowerSumsFor
